import Mathlib

/-!
# From transition-state scaling to Brønsted–Evans–Polanyi relations

An elementary surface step leads from an initial state through a transition state to a final state, on a series of surfaces. The energies of the three states are counted from one common zero, the clean surface plus the reactant molecule in the gas. The final-state energy is xs. Two linear relations are assumed: the transition-state energy is g·xs + xi and the initial-state energy is m·xs + cs. Where scatter is included, u and v are the deviations of the transition-state and initial-state energies from these lines. The reaction energy is the final-state minus the initial-state energy, and the activation energy is the transition-state minus the initial-state energy. A Brønsted–Evans–Polanyi (BEP) relation is linear between these two, here with slope (g − m)/(1 − m) for m ≠ 1. A given BEP slope is called a, and sh is an amount added to all three energies.
-/

open Real

namespace FromTransitionStateScalingToBr

/-- If the transition-state and initial-state energies are both linear in the final-state energy, the activation energy is linear in the reaction energy. The slope is (g − m)/(1 − m) and the intercept is xi − cs + cs·(g − m)/(1 − m). -/
theorem activation_energy_linear_in_reaction_energy (g m cs xs xi : ℝ) (hne : 1 - m ≠ 0) :
    g * xs + xi - (m * xs + cs) = (g - m) / (1 - m) * (xs - (m * xs + cs)) + xi - cs + (g - m) / (1 - m) * cs := by
  field_simp
  ring

/-- The derivative of the activation energy with respect to the final-state energy, divided by that of the reaction energy, equals the BEP slope (g − m)/(1 − m). -/
theorem bep_slope_eq_ratio_of_derivatives (g m cs xs xi : ℝ) (hne : deriv (fun xs ↦ xs - (m * xs + cs)) xs ≠ 0) (hne1 : 1 - m ≠ 0) :
    deriv (fun xs ↦ g * xs + xi - (m * xs + cs)) xs / deriv (fun xs ↦ xs - (m * xs + cs)) xs = (g - m) / (1 - m) := by
  have hder1 : HasDerivAt (fun xs ↦ g * xs + xi - (m * xs + cs)) _ xs :=
    (((hasDerivAt_id' _).const_mul g).add_const xi).fun_sub (((hasDerivAt_id' _).const_mul m).add_const cs)
  have hder2 : HasDerivAt (fun xs ↦ xs - (m * xs + cs)) _ xs :=
    (hasDerivAt_id' _).fun_sub (((hasDerivAt_id' _).const_mul m).add_const cs)
  rw [hder1.deriv, hder2.deriv]
  ring

/-- If the transition-state and initial-state energies deviate from their lines by u and v, the activation energy deviates from the converted BEP line by u minus v times (1 − BEP slope). -/
theorem activation_energy_with_scatter (g m cs xs xi u v : ℝ) (hne : 1 - m ≠ 0) :
    g * xs + xi + u - (m * xs + cs + v) = (g - m) / (1 - m) * (xs - (m * xs + cs + v)) + xi - (1 - (g - m) / (1 - m)) * cs + u - (1 - (g - m) / (1 - m)) * v := by
  field_simp
  ring

/-- The transition-state scaling slope exceeds the BEP slope by m(1 − g)/(1 − m). -/
theorem scaling_slope_sub_bep_slope (g m : ℝ) (hne : 1 - m ≠ 0) :
    g - (g - m) / (1 - m) = m * (1 - g) / (1 - m) := by
  field_simp
  ring

/-- If the scaling coefficients g and xi are used as BEP slope and intercept, the resulting barrier minus the actual activation energy is (1 − g) times the initial-state energy. -/
theorem barrier_error_of_interchanged_coefficients (g m cs xs xi : ℝ) :
    g * (xs - (m * xs + cs)) + xi - (g * xs + xi - (m * xs + cs)) = (1 - g) * (m * xs + cs) := by
  ring

/-- The BEP intercept keeps its value when the intercepts of the transition-state and initial-state lines change by (1 − g)·sh and (1 − m)·sh, as they do when all three energies are raised by sh. -/
theorem bep_intercept_independent_of_energy_zero (g m cs xi sh : ℝ) (hne : 1 - m ≠ 0) :
    xi + (1 - g) * sh - (1 - (g - m) / (1 - m)) * (cs + (1 - m) * sh) = xi - (1 - (g - m) / (1 - m)) * cs := by
  field_simp
  ring

/-- Converting a BEP slope a into the scaling slope a + m(1 − a) and then back into a BEP slope returns a. -/
theorem bep_slope_recovered_from_scaling_slope (m a : ℝ) (hne : 1 - m ≠ 0) :
    (a + m * (1 - a) - m) / (1 - m) = a := by
  field_simp
  ring

end FromTransitionStateScalingToBr
